import Mathlib

/-!
# Vacancy pair energy and vacancy fraction in cubic Ge-Sb-Te

In rocksalt Ge-Sb-Te with cubic lattice parameter a, Te fills the anion sublattice and a fraction c of the fcc cation sites is vacant. Two vacancies interact with energy va as nearest cation neighbours and vb as second neighbours (positive means repulsion), and not beyond. For a vacancy concentration wave with wavevector q, let A = cos(q_x·a/2), B = cos(q_y·a/2) and D = cos(q_z·a/2). The Fourier transform of the pair energy is V(q) = −6·vb + 4Q, where Q = vb·(A² + B² + D²) + va·(AB + BD + DA). In mean-field theory at fixed composition, with vb > 0 and −vb < va < 2·vb, the uniform vacancy distribution becomes unstable below the temperature T₀ given by k_B·T₀ = 6·vb·c(1 − c). In (GeTe)ₘ(Sb₂Te₃)ₙ, m and n count the GeTe and Sb₂Te₃ units, and c = n/(m + 3n).
-/

open Real

namespace VacancyPairEnergyAndVacancyFraction

/-- The quadratic form Q in the vacancy pair energy equals (vb + va)/3 times (A + B + D)² plus (2·vb − va)/6 times the sum of the squared pairwise differences of A, B and D. -/
theorem pair_energy_quadratic_form_as_weighted_squares (va vb A B D : ℝ) :
    vb * (A ^ 2 + B ^ 2 + D ^ 2) + va * (A * B + B * D + D * A) = (vb + va) / 3 * (A + B + D) ^ 2 + (2 * vb - va) / 6 * ((A - B) ^ 2 + (B - D) ^ 2 + (D - A) ^ 2) := by
  ring

/-- For (GeTe)ₘ(Sb₂Te₃)ₙ with m > 0 and n > 0, the product of the vacant fraction c = n/(m + 3n) and the occupied fraction 1 − c of the cation sites equals n(m + 2n)/(m + 3n)². -/
theorem vacant_times_occupied_fraction_from_composition (m n : ℝ) (hm : 0 < m) (hn : 0 < n) :
    n / (m + 3 * n) * (1 - n / (m + 3 * n)) = n * (m + 2 * n) / (m + 3 * n) ^ 2 := by
  field_simp
  ring

end VacancyPairEnergyAndVacancyFraction
